import Mathlib

/-!
# Error terms of a one-port reflectometer

A reflectometer reads a one-port device through a linear error two-port. The wave b travels towards the device and a returns from it; g = a/b is the device's reflection coefficient. The two-port has reflection coefficients s00 on the instrument side and s11 on the device side, and transmission coefficients s10 towards the device and s01 back. These four and g are taken as positive real numbers. The reading, the ratio of the outgoing to the incoming wave on the instrument side, is mod = s00 + s10·s01·g/(1 − s11·g), with 1 − s11·g ≠ 0. Two devices with reflection coefficients g1 and g2 give the readings m1s and m2s. In a description by receivers, the test output is ca·b + cb·a and the reference output is cc·b + cd·a.
-/

open Real

namespace ErrorTermsOfAOnePort

/-- The reading satisfies mod = s00 + g·mod·s11 − g·D with D = s00·s11 − s10·s01, an equation linear in s00, s11 and D. -/
theorem reading_satisfies_linear_calibration_equation (s00 s11 s10 s01 g mod : ℝ) (hs00 : 0 < s00) (hs11 : 0 < s11) (hs10 : 0 < s10)
    (hs01 : 0 < s01) (hg : 0 < g) (hne : 1 - s11 * g ≠ 0)
    (emod : mod = s00 + s10 * s01 * g / (1 - s11 * g)) :
    s00 + g * mod * s11 - g * (s00 * s11 - s10 * s01) = mod := by
  subst emod
  grind

/-- The device's reflection coefficient g equals (mod − s00)/(s10·s01 + s11·(mod − s00)), provided this denominator is nonzero. -/
theorem reflection_coefficient_from_reading (s00 s11 s10 s01 g mod : ℝ) (hs00 : 0 < s00) (hs11 : 0 < s11) (hs10 : 0 < s10)
    (hs01 : 0 < s01) (hg : 0 < g) (hne : 1 - s11 * g ≠ 0)
    (hne1 : s10 * s01 + s11 * (mod - s00) ≠ 0)
    (emod : mod = s00 + s10 * s01 * g / (1 - s11 * g)) :
    (mod - s00) / (s10 * s01 + s11 * (mod - s00)) = g := by
  subst emod
  grind

/-- The denominator of the correction formula, s10·s01 + s11·(mod − s00), equals s10·s01/(1 − s11·g). -/
theorem correction_denominator_eq (s00 s11 s10 s01 g mod : ℝ) (hs00 : 0 < s00) (hs11 : 0 < s11) (hs10 : 0 < s10)
    (hs01 : 0 < s01) (hg : 0 < g) (hne : 1 - s11 * g ≠ 0)
    (emod : mod = s00 + s10 * s01 * g / (1 - s11 * g)) :
    s10 * s01 + s11 * (mod - s00) = s10 * s01 / (1 - s11 * g) := by
  subst emod
  field_simp
  ring

/-- For positive receiver coefficients, the ratio of test to reference output has the form of the two-port reading. In it, ca/cc takes the place of s00, −cd/cc that of s11, and (cb·cc − ca·cd)/cc² that of s10·s01. -/
theorem receiver_ratio_has_error_model_form (g ca cb cc cd : ℝ) (hg : 0 < g) (hca : 0 < ca) (hcb : 0 < cb) (hcc : 0 < cc)
    (hcd : 0 < cd) :
    (ca + cb * g) / (cc + cd * g) = ca / cc + (cb * cc - ca * cd) / cc ^ 2 * g / (1 + cd * g / cc) := by
  field_simp
  ring

/-- The difference of the readings of two devices equals s10·s01 times the difference of their reflection coefficients, divided by (1 − s11·g1)·(1 − s11·g2). -/
theorem difference_of_two_readings (s00 s11 s10 s01 g1 g2 m1s m2s : ℝ) (hs00 : 0 < s00) (hs11 : 0 < s11) (hs10 : 0 < s10)
    (hs01 : 0 < s01) (hg1 : 0 < g1) (hg2 : 0 < g2) (hne : 1 - s11 * g1 ≠ 0)
    (hne1 : 1 - s11 * g2 ≠ 0) (hne2 : (1 - s11 * g1) * (1 - s11 * g2) ≠ 0)
    (em1s : m1s = s00 + s10 * s01 * g1 / (1 - s11 * g1))
    (em2s : m2s = s00 + s10 * s01 * g2 / (1 - s11 * g2)) :
    m1s - m2s = s10 * s01 * (g1 - g2) / ((1 - s11 * g1) * (1 - s11 * g2)) := by
  subst em2s em1s
  grind

/-- For the receiver coefficients ca = s00/s10, cb = s01 − s00·s11/s10, cc = 1/s10 and cd = −s11/s10, the term (cb·cc − ca·cd)/cc² equals the transmission product s10·s01. -/
theorem receiver_transmission_term_eq_two_port_product (s00 s11 s10 s01 : ℝ) (hs00 : 0 < s00) (hs11 : 0 < s11) (hs10 : 0 < s10) (hs01 : 0 < s01) :
    ((s01 - s00 * s11 / s10) / s10 + s00 * s11 / s10 ^ 2) * s10 ^ 2 = s10 * s01 := by
  field_simp
  ring

end ErrorTermsOfAOnePort
